import Mathlib

/-!
# Electron–hole recombination in a column: decay without a field and the Langevin–Einstein ratio

A straight, infinitely long, uniform column of electrons and holes spreads by diffusion while the carriers recombine. Both carriers have the same mobility mob, the same diffusion coefficient D and the same initial Gaussian profile, whose density falls to 1/e of its axial value at the radius bb. Recombination has the rate al·n₊·n₋ per unit volume, where n₊ and n₋ are the hole and electron densities, and is taken to leave the shape of the profiles unchanged. There is no trapping, and the carriers' own field is neglected in their drift. The column holds n0 pairs per unit length at time zero and Nz at time t, with no applied field across it.

For the coefficients, the Einstein relation and Langevin recombination are assumed. Here q1 is the elementary charge, ep1 the permittivity of the medium and kT1 the thermal energy k_BT.
-/

open Real

namespace ElectronHoleRecombinationInAColumn

/-- With no field across the column, the logarithmic formula for the number of pairs per unit length satisfies the bimolecular rate equation dNz/dt = −al·Nz²/(2π(bb² + 4Dt)). -/
theorem zero_field_pair_number_satisfies_rate_equation (t D bb al n0 Nz : ℝ) (ht : 0 < t) (hD : 0 < D) (hbb : 0 < bb) (hal : 0 < al)
    (hn0 : 0 < n0) (hne : 1 / n0 + al * log (1 + 4 * D * t / bb ^ 2) / (8 * π * D) ≠ 0)
    (eNz : Nz = 1 / (1 / n0 + al * log (1 + 4 * D * t / bb ^ 2) / (8 * π * D))) :
    deriv (fun t ↦ 1 / (1 / n0 + al * log (1 + 4 * D * t / bb ^ 2) / (8 * π * D))) t = (-al) * Nz ^ 2 / (2 * π * (bb ^ 2 + 4 * D * t)) := by
  subst eNz
  have hder : HasDerivAt (fun t ↦ 1 / (1 / n0 + al * log (1 + 4 * D * t / bb ^ 2) / (8 * π * D))) _ t :=
    (hasDerivAt_const _ 1).fun_div ((((((((hasDerivAt_id' _).const_mul (4 * D)).div_const (bb ^ 2)).const_add 1).log (by positivity)).const_mul al).div_const (8 * π * D)).const_add (1 / n0)) hne
  rw [hder.deriv]
  field_simp
  ring

/-- With the Langevin recombination coefficient 2·q1·mob/ep1 and the Einstein diffusion coefficient mob·kT1/q1, the recombination coefficient divided by 8π times the diffusion coefficient equals q1²/(4π·ep1·kT1). This is the distance at which the Coulomb energy of an electron–hole pair equals kT1 in magnitude. -/
theorem langevin_einstein_ratio_eq_coulomb_length (mob q1 ep1 kT1 : ℝ) (hmob : 0 < mob) (hq1 : 0 < q1) (hep1 : 0 < ep1) (hkT1 : 0 < kT1) :
    2 * q1 * mob / ep1 / (8 * π * (mob * kT1 / q1)) = q1 ^ 2 / (4 * π * ep1 * kT1) := by
  field_simp
  ring

end ElectronHoleRecombinationInAColumn
